import Mathlib

/-!
# Partial fractions for dopant pile-up under a growing oxide

Semi-infinite silicon with initially uniform dopant concentration C_b is oxidised. The oxide thickens at constant rate v, consuming a thickness a of silicon per unit oxide thickness. The dopant has constant diffusivity D in silicon and does not diffuse in the oxide. The planar interface stores no dopant, and new oxide receives the concentration C_s/m, where C_s is the silicon-side concentration and m the constant segregation coefficient.

In the theorems M = a·m, kk = 1/M − 1, bb = 1 + 2·kk and w = √(1 + p), where p is the Laplace variable conjugate to the scaled time τ = a²v²t/(4D). Solving the diffusion equation in the frame of the moving interface gives the Laplace transform of the relative surface excess C_s/C_b − 1 as −2·kk/((w² − 1)(w + bb)). This expression is taken as given; the theorems concern its algebra.
-/

open Real

namespace PartialFractionsForDopantPileUp

/-- For positive M and w and nonzero denominators, the transformed surface excess −2·kk/((w² − 1)(w + bb)) splits into partial fractions in 1/(w − 1), 1/(w + 1) and 1/(w + bb), with coefficients −kk/(2(1 + kk)), 1/2 and −1/(2(1 + kk)) respectively. -/
theorem surface_excess_transform_partial_fractions (M w kk bb : ℝ) (hM : 0 < M) (hw : 0 < w) (hne : (w ^ 2 - 1) * (w + bb) ≠ 0)
    (hne1 : w - 1 ≠ 0) (hne2 : 2 * (1 + kk) ≠ 0) (hne3 : w + bb ≠ 0) (ekk : kk = 1 / M - 1)
    (ebb : bb = 1 + 2 * kk) :
    (-2) * kk / ((w ^ 2 - 1) * (w + bb)) = (-kk) / (2 * (1 + kk)) / (w - 1) + 1 / (2 * (w + 1)) - 1 / (2 * (1 + kk)) / (w + bb) := by
  subst ebb ekk
  grind

/-- For positive M, kk/(2(1 + kk)) and 1/(2(1 + kk)) add up to 1/2. Equivalently, the three partial-fraction coefficients of the transformed surface excess sum to zero. -/
theorem partial_fraction_coefficients_sum_to_zero (M kk : ℝ) (hM : 0 < M) (hne : 2 * (1 + kk) ≠ 0) (ekk : kk = 1 / M - 1) :
    kk / (2 * (1 + kk)) + 1 / (2 * (1 + kk)) = 1 / 2 := by
  subst ekk
  field_simp
  ring

end PartialFractionsForDopantPileUp
